import Mathlib

/-!
# Ray slope and field gradient in Glaser's bell-shaped magnetic lens

An electron of charge −e and constant momentum p passes through a rotationally symmetric magnetic lens with axial flux density B(z) = B₀/(1 + (z/a)²). The angle x, with −π/2 < x < π/2, is defined by z = a tan x, so that d/dz = (cos²x/a) d/dx. The axial object point lies at x = po.

The dimensionless lens strength is ks = eB₀a/(2p), and ws = √(1 + ks²). The field enters through κ = eB/(2p) = (ks/a) cos²x, and K1g stands for a² dκ/dz. In the frame rotating with the electron, the paraxial ray equation is d²h/dz² + κ²h = 0. Its solution leaving the object point with unit slope is taken as given: h = a sin(ws(x − po))/(ws cos po cos x). The theorems carry out the differentiations in x that give dh/dz and a² dκ/dz.
-/

open Real

namespace RaySlopeAndFieldGradientIn

/-- For ws > 0 and nonzero cos po and cos x, the slope of the paraxial ray, written as cos²x times the x-derivative of h/a, equals [ws cos(ws(x − po)) cos x + sin(ws(x − po)) sin x]/(ws cos po). -/
theorem paraxial_ray_slope_in_bell_shaped_field (ws x po : ℝ) (hws : 0 < ws) (hne : ws * cos po * cos x ≠ 0) (hne1 : ws * cos po ≠ 0) :
    (cos x) ^ 2 * deriv (fun x ↦ sin (ws * (x - po)) / (ws * cos po * cos x)) x = (ws * cos (ws * (x - po)) * cos x + sin (ws * (x - po)) * sin x) / (ws * cos po) := by
  have hder : HasDerivAt (fun x ↦ sin (ws * (x - po)) / (ws * cos po * cos x)) _ x :=
    (((hasDerivAt_id' _).sub_const po).const_mul ws).sin.fun_div ((hasDerivAt_id' _).cos.const_mul (ws * cos po)) hne
  rw [hder.deriv]
  grind

/-- For ks > 0, the scaled field gradient K1g, written as cos²x times the x-derivative of aκ = ks cos²x, equals −2 ks cos³x sin x. -/
theorem axial_gradient_of_bell_shaped_field (ks x K1g : ℝ) (hks : 0 < ks)
    (eK1g : K1g = (cos x) ^ 2 * deriv (fun x ↦ ks * (cos x) ^ 2) x) :
    K1g = (-2) * ks * (cos x) ^ 3 * sin x := by
  subst eK1g
  have hder : HasDerivAt (fun x ↦ ks * (cos x) ^ 2) _ x :=
    ((hasDerivAt_id' _).cos.fun_pow 2).const_mul ks
  rw [hder.deriv]
  ring

end RaySlopeAndFieldGradientIn
